import Mathlib

/-!
# Hydrogen coverage and reaction order in silicon growth from silane

A silicon film grows from silane in steady state. A silane molecule adsorbs on two neighbouring vacant sites and leaves four hydrogen atoms on the surface. The hydrogen is distributed at random over the sites, desorbs in first order and does not return.

thu is the hydrogen coverage, the fraction of surface sites that carry a hydrogen atom. u = 4Fs/(N k_d) is the dimensionless ratio of supply to removal, with F the flux of silane molecules onto the surface, s the reaction probability on a vacant pair of sites, N the number of sites per area and k_d the desorption rate constant per adsorbed hydrogen atom. The order in silane, ∂ln r/∂ln p at fixed temperature for growth rate r and silane partial pressure p, is (1 − thu)/(1 + thu).
-/

open Real

namespace HydrogenCoverageAndReactionOrderIn

/-- For u > 0, the coverage thu = (1 + 2u − √(1 + 4u))/(2u) satisfies the steady-state hydrogen balance u(1 − thu)² = thu. -/
theorem coverage_satisfies_steady_state_balance (u thu : ℝ) (hu : 0 < u) (ethu : thu = (1 + 2 * u - √(1 + 4 * u)) / (2 * u)) :
    u * (1 - thu) ^ 2 = thu := by
  subst ethu
  grind

/-- For u > 0 and the coverage thu = (1 + 2u − √(1 + 4u))/(2u), the order in silane (1 − thu)/(1 + thu) equals 1/√(1 + 4u). -/
theorem silane_order_eq_one_div_sqrt (u thu : ℝ) (hu : 0 < u) (hne : 1 + thu ≠ 0)
    (ethu : thu = (1 + 2 * u - √(1 + 4 * u)) / (2 * u)) :
    (1 - thu) / (1 + thu) = 1 / √(1 + 4 * u) := by
  subst ethu
  grind

end HydrogenCoverageAndReactionOrderIn
